import Mathlib

/-!
# Ion-energy limit for selective plasma etching of a film over a stop layer

A plasma etches a film and the stop layer beneath it with the same ion flux. With x the square root of the ion energy, the yields (atoms removed per ion) above the thresholds are a·(x − v) for the film and b·(x − u) for the stop layer. Here v and u are the square roots of the threshold energies of film and stop layer, with v < u, and a and b are constant yield coefficients. The selectivity is the film's etch rate divided by the stop layer's, both in thickness per time. It equals r·a·(x − v)/(b·(x − u)), where r is the atomic number density of the stop layer divided by that of the film.

A least selectivity S is required. With q = r·a, w = S·b and w > q, the highest admissible x is (w·u − q·v)/(w − q).
-/

open Real

namespace IonEnergyLimitForSelectivePlasma

/-- The square root of the limiting ion energy minus the square root of the stop layer's threshold energy equals q·(u − v)/(w − q). -/
theorem energy_limit_sqrt_sub_stop_layer_threshold_sqrt (u v q w : ℝ) (hu : 0 < u) (hv : 0 < v) (hq : 0 < q) (hw : 0 < w) (hne : w - q ≠ 0) :
    (w * u - q * v) / (w - q) - u = q * (u - v) / (w - q) := by
  field_simp
  ring

/-- The derivative of the selectivity with respect to the square root x of the ion energy is −r·a·(u − v)/(b·(x − u)²). -/
theorem deriv_selectivity_wrt_sqrt_ion_energy (x u v r a b : ℝ) (hx : 0 < x) (hu : 0 < u) (hv : 0 < v) (hr : 0 < r) (ha : 0 < a)
    (hb : 0 < b) (hne : b * (x - u) ≠ 0) (hne1 : b * (x - u) ^ 2 ≠ 0) :
    deriv (fun x ↦ r * a * (x - v) / (b * (x - u))) x = (-r) * a * (u - v) / (b * (x - u) ^ 2) := by
  have hder : HasDerivAt (fun x ↦ r * a * (x - v) / (b * (x - u))) _ x :=
    (((hasDerivAt_id' _).sub_const v).const_mul (r * a)).fun_div (((hasDerivAt_id' _).sub_const u).const_mul b) hne
  rw [hder.deriv]
  field_simp
  ring

/-- The derivative of the square root of the limiting ion energy with respect to q, the film's yield coefficient times the density ratio, is w·(u − v)/(w − q)², with w, u and v held fixed. -/
theorem deriv_energy_limit_sqrt_wrt_density_weighted_film_coefficient (u v q w : ℝ) (hu : 0 < u) (hv : 0 < v) (hq : 0 < q) (hw : 0 < w) (hne : w - q ≠ 0)
    (hne1 : (w - q) ^ 2 ≠ 0) :
    deriv (fun q ↦ (w * u - q * v) / (w - q)) q = w * (u - v) / (w - q) ^ 2 := by
  have hder : HasDerivAt (fun q ↦ (w * u - q * v) / (w - q)) _ q :=
    (((hasDerivAt_id' _).mul_const v).const_sub (w * u)).fun_div ((hasDerivAt_id' _).const_sub w) hne
  rw [hder.deriv]
  ring

end IonEnergyLimitForSelectivePlasma
